import Mathlib

/-!
# Driven two-level spin: field length and offset estimate

A two-level spin sits in an effective field with the dimensionless vector d = (sin θ₁, sin θ₂, m − cos θ₁ − cos θ₂), where θ₁ and θ₂ are the phases of two drives and m is a constant offset. In the theorems, mm is the offset m and y is the phase θ₂.

The precession frequency is F|d|, with the field scale F. The positive numbers ya, yb and yc are its readings at the fixed phases (θ₁, θ₂) = (0, 0), (0, π) and (π, π). For −2 < m < 0, an equally weighted least-squares fit to these readings gives the field scale (ya + yc)/4 and the offset mf = 4(yc − ya − yb)/(3(ya + yc)).
-/

open Real

namespace DrivenTwoLevelSpinFieldLength

/-- For any offset and any phase θ₂, the length of the field vector d is the same at θ₁ = 2π as at θ₁ = 0. -/
theorem field_length_at_two_pi_eq_at_zero (y mm : ℝ) :
    √(2 + mm ^ 2 - 2 * mm * (cos (2 * π) + cos y) + 2 * cos (2 * π) * cos y) = √(2 + mm ^ 2 - 2 * mm * (cos 0 + cos y) + 2 * cos 0 * cos y) := by
  norm_num

/-- The squares of the partial derivatives of the offset estimate with respect to the three frequency readings add up to (1/3 + mf²/8)/F², where F = (ya + yc)/4 is the fitted field scale. -/
theorem sum_sq_deriv_offset_estimate (ya yb yc mf : ℝ) (hya : 0 < ya) (hyb : 0 < yb) (hyc : 0 < yc)
    (emf : mf = 4 * (yc - ya - yb) / (3 * (ya + yc))) :
    (deriv (fun ya ↦ 4 * (yc - ya - yb) / (3 * (ya + yc))) ya) ^ 2 + (deriv (fun yb ↦ 4 * (yc - ya - yb) / (3 * (ya + yc))) yb) ^ 2 + (deriv (fun yc ↦ 4 * (yc - ya - yb) / (3 * (ya + yc))) yc) ^ 2 = (1 / 3 + mf ^ 2 / 8) * 16 / (ya + yc) ^ 2 := by
  subst emf
  have hder1 : HasDerivAt (fun ya ↦ 4 * (yc - ya - yb) / (3 * (ya + yc))) _ ya :=
    ((((hasDerivAt_id' _).const_sub yc).sub_const yb).const_mul 4).fun_div (((hasDerivAt_id' _).add_const yc).const_mul 3) (by positivity)
  have hder2 : HasDerivAt (fun yb ↦ 4 * (yc - ya - yb) / (3 * (ya + yc))) _ yb :=
    (((hasDerivAt_id' _).const_sub (yc - ya)).const_mul 4).div_const (3 * (ya + yc))
  have hder3 : HasDerivAt (fun yc ↦ 4 * (yc - ya - yb) / (3 * (ya + yc))) _ yc :=
    ((((hasDerivAt_id' _).sub_const ya).sub_const yb).const_mul 4).fun_div (((hasDerivAt_id' _).const_add ya).const_mul 3) (by positivity)
  rw [hder1.deriv, hder2.deriv, hder3.deriv]
  field_simp
  ring

end DrivenTwoLevelSpinFieldLength
